import Mathlib

/-!
# Steady and transient carbon growth on an EUV mirror

Hydrocarbon molecules from residual gas adsorb on a uniformly lit mirror, where they desorb or are dissociated by the light. Each site holds at most one intact molecule. Dissociation fixes the carbon permanently and leaves a fresh site; gas flux, light and surface parameters are constant in time.

Fa is the number of molecules striking unit area per unit time, sa the sticking probability at an empty site, Na the number of sites per unit area, and ta the mean residence time in the dark. ca is the dissociation cross-section and Ph the effective photon flux, so an intact molecule dissociates with probability ca·Ph per unit time. Ka = ca·Ph + 1/ta + sa·Fa/Na is the total rate. Intact molecules per unit area number Ni at time zero, Nt at time t and Nss in the steady state. Ra is the steady number of molecules fixed per unit area and time.
-/

open Real

namespace SteadyAndTransientCarbonGrowthOn

/-- A coverage that relaxes exponentially from Ni towards Nss with rate Ka satisfies the balance equation: its time derivative is adsorption minus desorption minus dissociation. -/
theorem exponential_relaxation_satisfies_coverage_balance (sa Fa Na ta ca Ph Ni t Ka Nss Nt : ℝ) (hsa : 0 < sa) (hFa : 0 < Fa) (hNa : 0 < Na)
    (hta : 0 < ta) (hca : 0 < ca) (hPh : 0 < Ph) (hNi : 0 < Ni) (ht : 0 < t)
    (eKa : Ka = ca * Ph + 1 / ta + sa * Fa / Na) (eNss : Nss = sa * Fa / Ka)
    (eNt : Nt = Nss + (Ni - Nss) * exp ((-Ka) * t)) :
    deriv (fun t ↦ sa * Fa / (ca * Ph + 1 / ta + sa * Fa / Na) + (Ni - sa * Fa / (ca * Ph + 1 / ta + sa * Fa / Na)) * exp ((-(ca * Ph + 1 / ta + sa * Fa / Na)) * t)) t = sa * Fa * (1 - Nt / Na) - Nt / ta - ca * Ph * Nt := by
  subst eNt eNss eKa
  have hder : HasDerivAt (fun t ↦ sa * Fa / (ca * Ph + 1 / ta + sa * Fa / Na) + (Ni - sa * Fa / (ca * Ph + 1 / ta + sa * Fa / Na)) * exp ((-(ca * Ph + 1 / ta + sa * Fa / Na)) * t)) _ t :=
    (((hasDerivAt_id' _).const_mul (-(ca * Ph + 1 / ta + sa * Fa / Na))).exp.const_mul (Ni - sa * Fa / (ca * Ph + 1 / ta + sa * Fa / Na))).const_add (sa * Fa / (ca * Ph + 1 / ta + sa * Fa / Na))
  rw [hder.deriv]
  field_simp
  ring

/-- At zero photon flux, the derivative of the steady fixation rate with respect to Ph equals the dissociation cross-section times the steady dark coverage. -/
theorem initial_slope_of_fixation_rate_in_photon_flux (sa Fa Na ta ca : ℝ) (hsa : 0 < sa) (hFa : 0 < Fa) (hNa : 0 < Na) (hta : 0 < ta)
    (hca : 0 < ca) (hne : ca * 0 + 1 / ta + sa * Fa / Na ≠ 0) :
    deriv (fun Ph ↦ sa * Fa * ca * Ph / (ca * Ph + 1 / ta + sa * Fa / Na)) 0 = ca * sa * Fa / (1 / ta + sa * Fa / Na) := by
  have hder : HasDerivAt (fun Ph ↦ sa * Fa * ca * Ph / (ca * Ph + 1 / ta + sa * Fa / Na)) _ 0 :=
    ((hasDerivAt_id' _).const_mul (sa * Fa * ca)).fun_div ((((hasDerivAt_id' _).const_mul ca).add_const (1 / ta)).add_const (sa * Fa / Na)) (by positivity)
  rw [hder.deriv]
  field_simp
  ring

/-- The reciprocal of the steady fixation rate is the sum of the reciprocals of three rates: capture by an empty surface, that capture rate times ca·Ph·ta, and dissociation in a fully occupied layer. -/
theorem reciprocal_fixation_rate_eq_sum_of_three_reciprocals (sa Fa Na ta ca Ph Ka Ra : ℝ) (hsa : 0 < sa) (hFa : 0 < Fa) (hNa : 0 < Na) (hta : 0 < ta)
    (hca : 0 < ca) (hPh : 0 < Ph) (eKa : Ka = ca * Ph + 1 / ta + sa * Fa / Na)
    (eRa : Ra = sa * Fa * ca * Ph / Ka) :
    1 / Ra = 1 / (sa * Fa) + 1 / (sa * Fa * ca * Ph * ta) + 1 / (ca * Ph * Na) := by
  subst eRa eKa
  field_simp

/-- At fixed gas flux, the logarithmic derivative of the steady fixation rate with respect to ln Ph is one minus the ratio of the dissociation rate ca·Ph to the total rate Ka. -/
theorem photon_flux_exponent_of_fixation_rate (sa Fa Na ta ca Ph Ka : ℝ) (hsa : 0 < sa) (hFa : 0 < Fa) (hNa : 0 < Na) (hta : 0 < ta)
    (hca : 0 < ca) (hPh : 0 < Ph) (eKa : Ka = ca * Ph + 1 / ta + sa * Fa / Na) :
    Ph * deriv (fun Ph ↦ log (sa * Fa * ca * Ph / (ca * Ph + 1 / ta + sa * Fa / Na))) Ph = 1 - ca * Ph / Ka := by
  subst eKa
  have hder : HasDerivAt (fun Ph ↦ log (sa * Fa * ca * Ph / (ca * Ph + 1 / ta + sa * Fa / Na))) _ Ph :=
    (((hasDerivAt_id' _).const_mul (sa * Fa * ca)).fun_div ((((hasDerivAt_id' _).const_mul ca).add_const (1 / ta)).add_const (sa * Fa / Na)) (by positivity)).log (by positivity)
  rw [hder.deriv]
  field_simp

/-- At fixed photon flux, the logarithmic derivative of the steady fixation rate with respect to ln Fa equals the fraction of sites that are empty in the steady state. -/
theorem gas_flux_exponent_eq_empty_site_fraction (sa Fa Na ta ca Ph Ka Nss : ℝ) (hsa : 0 < sa) (hFa : 0 < Fa) (hNa : 0 < Na)
    (hta : 0 < ta) (hca : 0 < ca) (hPh : 0 < Ph) (eKa : Ka = ca * Ph + 1 / ta + sa * Fa / Na)
    (eNss : Nss = sa * Fa / Ka) :
    Fa * deriv (fun Fa ↦ log (sa * Fa * ca * Ph / (ca * Ph + 1 / ta + sa * Fa / Na))) Fa = 1 - Nss / Na := by
  subst eNss eKa
  have hder : HasDerivAt (fun Fa ↦ log (sa * Fa * ca * Ph / (ca * Ph + 1 / ta + sa * Fa / Na))) _ Fa :=
    (((((hasDerivAt_id' _).const_mul sa).mul_const ca).mul_const Ph).fun_div ((((hasDerivAt_id' _).const_mul sa).div_const Na).const_add (ca * Ph + 1 / ta)) (by positivity)).log (by positivity)
  rw [hder.deriv]
  field_simp

end SteadyAndTransientCarbonGrowthOn
